import Mathlib

/-!
# Dose and coverage in laser debonding with Gaussian pulses

Gaussian laser pulses on a large square grid release a polymer layer from a transparent carrier. A point debonds when a single pulse brings it at least the threshold fluence F_th. The beam has 1/e² radius w, and E_th = πw²F_th/2 is the pulse energy at which debonding begins.

For pulse energy E, sv = ln(E/E_th). At the widest pitch that still debonds the whole layer, the mean dose (pulse energy per grid cell area) is πF_th/2 times exp(sv)/sv.

A plan based on estimates ŵ and Ê_th uses pitch ŵ and pulse energy exp(1 + mg)·Ê_th, where mg is a chosen margin. The estimation errors are dl = ln(Ê_th/E_th) and eta = ln(ŵ/w). Debonding is complete when the coverage reserve 1 + mg + dl − exp(2·eta) is not negative.
-/

open Real

namespace DoseAndCoverageInLaserDebonding

/-- For sv > 0, the derivative of the mean dose in units of πF_th/2, exp(sv)/sv, with respect to sv is (sv − 1)·exp(sv)/sv². -/
theorem deriv_scaled_dose_wrt_log_pulse_energy (sv : ℝ) (hsv : 0 < sv) :
    deriv (fun sv ↦ exp sv / sv) sv = (sv - 1) * exp sv / sv ^ 2 := by
  have hder : HasDerivAt (fun sv ↦ exp sv / sv) _ sv :=
    (hasDerivAt_id' _).exp.fun_div (hasDerivAt_id' _) (by positivity)
  rw [hder.deriv]
  ring

/-- For positive mg and dl, the derivative of the coverage reserve with respect to eta is −2 at eta = 0, where the estimated beam radius equals the true one. -/
theorem deriv_coverage_reserve_wrt_log_radius_error_at_zero (mg dl : ℝ) (hmg : 0 < mg) (hdl : 0 < dl) :
    deriv (fun eta ↦ 1 + mg + dl - exp (2 * eta)) 0 = -2 := by
  have hder : HasDerivAt (fun eta ↦ 1 + mg + dl - exp (2 * eta)) _ 0 :=
    ((hasDerivAt_id' _).const_mul 2).exp.const_sub (1 + mg + dl)
  rw [hder.deriv]
  norm_num

end DoseAndCoverageInLaserDebonding
